import Mathlib

/-!
# Corrections to the Gaskell pseudopotential from the spread of particle–hole energies

An unpolarised electron gas (density n, zero temperature, atomic units) is treated in the random-phase approximation: particle–hole pairs of wavevector k and mean energy ω̄ are independent bosons in a Gaussian state exp(−xᵀGx/2). A Jastrow pseudopotential u weights pairs equally: G=1+a·eeᵀ, with a=2nuS₀ and e the uniform unit vector. Gaskell's u minimises the energy under this restriction. The unrestricted optimum G₀+G₁+G₂+… is expanded in Δ, the diagonal matrix of relative deviations of pair energies from ω̄; its elements are taken as given.

Here y=k/(2k_F). For y≤1, S0In is the free-gas structure factor S₀, m2In the second moment, per electron, of pair energy/(k·k_F), and varIn the mean square σ² of Δ. Further, sg=σ; s=√(1+g), with coupling g=16πnS₀²/k⁴; bb=−σ(s−1)/(s+1) is G₁'s backflow element between e and Δe/σ. The products σ²·cU, σ²·cS, σ²·cE are the relative second-order corrections to Gaskell's pseudopotential, structure factor and energy per wavevector.
-/

open Real

namespace CorrectionsToTheGaskellPseudopotentialFrom

/-- With the moments m₀ = S₀ = 3y/2 − y³/2, m₁ = y and m₂ = 3y/4 + y³/2 − y⁵/20 that apply for k ≤ 2k_F, the relative variance m₀m₂/m₁² − 1 of the pair energies equals (5 + 15y² − 13y⁴ + y⁶)/40. -/
theorem relative_variance_of_pair_energies (y S0In m2In varIn : ℝ) (hy : 0 < y) (eS0In : S0In = 3 * y / 2 - y ^ 3 / 2)
    (em2In : m2In = 3 * y / 4 + y ^ 3 / 2 - y ^ 5 / 20)
    (evarIn : varIn = (5 + 15 * y ^ 2 - 13 * y ^ 4 + y ^ 6) / 40) :
    S0In * m2In / y ^ 2 - 1 = varIn := by
  subst evarIn em2In eS0In
  field_simp
  ring

/-- At a = s − 1, the derivative of a²/(1 + a) with respect to a equals g = s² − 1 times that of a/(1 + a). This is the stationarity condition for the equal-weight energy (ω̄/4)(a² − ga)/(1 + a). -/
theorem equal_weight_energy_stationary_at_gaskell_value (s : ℝ) (hs : 0 < s) (hne : 1 + (s - 1) ≠ 0) :
    deriv (fun a ↦ a ^ 2 / (1 + a)) (s - 1) = (s ^ 2 - 1) * deriv (fun a ↦ a / (1 + a)) (s - 1) := by
  have hder1 : HasDerivAt (fun a ↦ a ^ 2 / (1 + a)) _ (s - 1) :=
    ((hasDerivAt_id' _).fun_pow 2).fun_div ((hasDerivAt_id' _).const_add 1) (by positivity)
  have hder2 : HasDerivAt (fun a ↦ a / (1 + a)) _ (s - 1) :=
    (hasDerivAt_id' _).fun_div ((hasDerivAt_id' _).const_add 1) (by positivity)
  rw [hder1.deriv, hder2.deriv]
  ring

/-- At a = s − 1 and g = s² − 1, the equal-weight energy in units of ω̄/4, (a² − ga)/(1 + a), equals −(s − 1)². -/
theorem equal_weight_energy_at_gaskell_value (s : ℝ) (hs : 0 < s) (hne : 1 + (s - 1) ≠ 0) :
    ((s - 1) ^ 2 - (s ^ 2 - 1) * (s - 1)) / (1 + (s - 1)) = -(s - 1) ^ 2 := by
  field_simp
  ring

/-- The element eᵀG₂e = −bb·σ − bb²/(2s), which is the second-order change of 2nuS₀, equals Gaskell's value s − 1 times σ²·cU, where cU = (2s² + s + 1)/(2s(s + 1)²). -/
theorem second_order_pseudopotential_correction (s sg bb cU : ℝ) (hs : 0 < s) (hsg : 0 < sg) (ebb : bb = (-sg) * (s - 1) / (s + 1))
    (ecU : cU = (2 * s ^ 2 + s + 1) / (2 * s * (s + 1) ^ 2)) :
    (-bb) * sg - bb ^ 2 / (2 * s) = sg ^ 2 * (s - 1) * cU := by
  subst ecU ebb
  field_simp
  ring

/-- The coefficient cU of the relative pseudopotential correction satisfies 1/2 − cU = (s³ − 1)/(2s(s + 1)²). -/
theorem pseudopotential_coefficient_difference_from_half (s cU : ℝ) (hs : 0 < s) (ecU : cU = (2 * s ^ 2 + s + 1) / (2 * s * (s + 1) ^ 2)) :
    1 / 2 - cU = (s ^ 3 - 1) / (2 * s * (s + 1) ^ 2) := by
  subst ecU
  field_simp
  ring

/-- The relative second-order change of the structure factor, −(σ²(s − 1)·cU − bb²)/s, made of a pseudopotential term and a backflow term, equals σ²·cS, where cS = −(s − 1)(3s + 1)/(2s²(s + 1)²). -/
theorem second_order_structure_factor_correction (s sg bb cS cU : ℝ) (hs : 0 < s) (hsg : 0 < sg) (ebb : bb = (-sg) * (s - 1) / (s + 1))
    (ecS : cS = (-(s - 1)) * (3 * s + 1) / (2 * s ^ 2 * (s + 1) ^ 2))
    (ecU : cU = (2 * s ^ 2 + s + 1) / (2 * s * (s + 1) ^ 2)) :
    (-(sg ^ 2 * (s - 1) * cU - bb ^ 2)) / s = sg ^ 2 * cS := by
  subst ecU ecS ebb
  field_simp
  ring

/-- The second-order energy change in units of ω̄ is half the sum of tr G₂ = (−bb·σ − bb²/(2s)) + (−bb·σ − bb²/2) and tr(ΔG₁) = 2·bb·σ. This expression equals Gaskell's energy −(s − 1)²/4 times σ²·cE, where cE = 1/(s(s + 1)). -/
theorem second_order_energy_correction (s sg bb cE : ℝ) (hs : 0 < s) (hsg : 0 < sg) (ebb : bb = (-sg) * (s - 1) / (s + 1))
    (ecE : cE = 1 / (s * (s + 1))) :
    ((-bb) * sg - bb ^ 2 / (2 * s) + ((-bb) * sg - bb ^ 2 / 2) + 2 * bb * sg) / 2 = (-(s - 1) ^ 2) / 4 * sg ^ 2 * cE := by
  subst ecE ebb
  field_simp
  ring

end CorrectionsToTheGaskellPseudopotentialFrom
